import Mathlib

/-!
# Cooper-pair sluice: island charge at a gate offset and mixing angle at the charge crossing

A Cooper-pair sluice is a superconducting island joined to two leads by Josephson couplings J_L and J_R, without quasiparticles or dissipation. With charging energy E_C, excess pair number n, gate charge n_g, island phase θ and bias phase φ, the Hamiltonian is H = E_C(n − n_g)² − J_L cos(θ − φ) − J_R cos θ. The symbol Kk is the combined coupling |K| = |J_R + J_L exp(iφ)|, assumed small compared with E_C.

At the gate offset n_g = δ, with |δ| < 1/2, perturbation theory gives the states n = ±1 the ground-state amplitudes |K|/[2E_C(1 ∓ 2δ)]. The difference of their squares is the leading-order mean pair number. The symbol q is 3δ.

Near n_g = 1/2 only n = 0 and n = 1 are kept. Their detuning ep is ε = E_C(2n_g − 1), and their mixing angle β obeys cot β = ε/|K|.
-/

open Real

namespace CooperPairSluiceIslandChargeAt

/-- For a positive gate offset δ = q/3 with nonzero denominators, [1/(1 − 2δ)² − 1/(1 + 2δ)²]/4 = 2δ/(1 − 4δ²)². The left side is the coefficient of |K|²/E_C² in the difference of the squared amplitudes of n = 1 and n = −1. -/
theorem mean_pair_number_coefficient_at_gate_offset (q : ℝ) (hq : 0 < q) (hne : (1 - 2 * q / 3) ^ 2 ≠ 0)
    (hne1 : (1 - 4 * (q / 3) ^ 2) ^ 2 ≠ 0) :
    (1 / (1 - 2 * q / 3) ^ 2 - 1 / (1 + 2 * q / 3) ^ 2) / 4 = 2 * (q / 3) / (1 - 4 * (q / 3) ^ 2) ^ 2 := by
  grind

/-- For positive detuning ε and positive coupling |K|, the derivative of the mixing angle β = arctan(|K|/ε) with respect to ε at fixed |K| is −|K|/(ε² + |K|²). -/
theorem mixing_angle_derivative_wrt_detuning (ep Kk : ℝ) (hep : 0 < ep) (hKk : 0 < Kk) :
    deriv (fun ep ↦ arctan (Kk / ep)) ep = (-Kk) / (ep ^ 2 + Kk ^ 2) := by
  have hder : HasDerivAt (fun ep ↦ arctan (Kk / ep)) _ ep :=
    ((hasDerivAt_const _ Kk).fun_div (hasDerivAt_id' _) (by positivity)).arctan
  rw [hder.deriv]
  field_simp
  ring

end CooperPairSluiceIslandChargeAt
